import Mathlib

/-!
# Capillary bridge between a sphere and a plane: largest gap and contact force near a right contact angle

A liquid bridge (surface tension γ, contact angle θ < π/2, Kelvin radius r) in equilibrium with vapour joins a rigid sphere of radius R to a plane. Its attractive force is F = 4πγR f cos θ = πγb²/r, defining the scaled force f and length b. Write ee = r/R, cc = cos θ and gg = π/2 − θ + sin θ cos θ, so (b/r)² = 4·cc·f/ee.

For a small meniscus, the force at the largest gap is taken to obey f³ = (δ/2)², with δ = gg·√ee/(4·cc^(3/2)).

At zero gap with φ = π/2 − θ ≪ 1, the contact-line radius a on the sphere is taken to obey a² + 3ra = 4φRr, with F = πγ(4φR − a). There u = φR/r and fN is the scaled force, so a/r = 4u(1 − fN).
-/

open Real

namespace CapillaryBridgeBetweenASphereAnd

/-- For positive cc, gg and ee, the product (4·cc/ee)³·(δ/2)², which is (b/r)⁶ at the largest gap, equals (gg/ee)². -/
theorem sixth_power_of_b_over_r_at_largest_gap (cc gg ee : ℝ) (hcc : 0 < cc) (hgg : 0 < gg) (hee : 0 < ee) :
    (4 * cc / ee) ^ 3 * (gg * √ee / (8 * (√cc) ^ 3)) ^ 2 = (gg / ee) ^ 2 := by
  grind

/-- For u > 0 and the scaled contact force fN = 1 − 2/(3 + √(9 + 16u)), the scaled contact-line radius a/r = 4u(1 − fN) satisfies (a/r)² + 3(a/r) = 4u. -/
theorem contact_force_near_right_angle_solves_contact_radius_quadratic (u fN : ℝ) (hu : 0 < u) (efN : fN = 1 - 2 / (3 + √(9 + 16 * u))) :
    (4 * u * (1 - fN)) ^ 2 + 3 * 4 * u * (1 - fN) = 4 * u := by
  subst efN
  grind

end CapillaryBridgeBetweenASphereAnd
